import Mathlib

/-!
# Collective Lamb shift of a uniform slab and a stack of atomic layers

Atoms at rest with a J = 0 → J′ = 1 line are weakly driven at normal incidence. Here k is the resonant wave number, dd the dipole matrix element, ep the vacuum permittivity ε₀, hb the reduced Planck constant and nn the mean number density. The natural full width is Γ = k³·dd²/(3π·ep·hb); the Lorentz–Lorenz shift is −D, with D = nn·dd²/(3·ep·hb).

Summing dipole interactions over pairs, uncorrelated outside a small sphere, gives the extinction centroid shifts, taken here as premises. With sinc y = (sin y)/y, a uniform slab of thickness L has shift D[−1 + (3/4)(1 − sinc 2kL)]. A stack of Mx layers of thickness w and period a has shift (Da/w)[−1 + (3/4)(1 − sinc 2kw) + (3/2)kw·sinc²(kw)·Q], where Q = [sin(2pa) − sin(2Mx·pa)/Mx]/(4 sin²(pa)) and pa = ka is the phase per period.
-/

open Real

namespace CollectiveLambShiftOfAUniform

/-- The magnitude D = nn·dd²/(3·ep·hb) of the Lorentz–Lorenz shift equals π·nn·Γ/k³, where Γ = k³·dd²/(3π·ep·hb) is the natural full width. -/
theorem lorentz_lorenz_shift_in_terms_of_linewidth (k dd ep hb nn : ℝ) (hk : 0 < k) (hdd : 0 < dd) (hep : 0 < ep) (hhb : 0 < hb)
    (hnn : 0 < nn) :
    nn * dd ^ 2 / (3 * ep * hb) = π * nn * (k ^ 3 * dd ^ 2 / (3 * π * ep * hb)) / k ^ 3 := by
  field_simp

/-- For layer thickness equal to the period (w = a), with pa and Mx positive and sin(pa) ≠ 0, the expression for the stack's shift in units of D equals that for a uniform slab with kL = Mx·pa. -/
theorem stack_shift_eq_slab_shift_when_layers_merge (pa Mx : ℝ) (hpa : 0 < pa) (hMx : 0 < Mx) (hne : 4 * (sin pa) ^ 2 ≠ 0) :
    (-1) + 3 / 4 * (1 - sin (2 * pa) / (2 * pa)) + 3 / 2 * pa * (sin pa / pa) ^ 2 * ((sin (2 * pa) - sin (2 * Mx * pa) / Mx) / (4 * (sin pa) ^ 2)) = (-1) + 3 / 4 * (1 - sin (2 * (Mx * pa)) / (2 * (Mx * pa))) := by
  grind

end CollectiveLambShiftOfAUniform
